import Mathlib

/-!
# Transmission through a cut bond: inversion symmetry and weak-bond slope

Independent electrons move along a chain of atomic planes with one orbital per plane and nearest-neighbour hopping. Cutting a bond with matrix element −t leaves two halves, whose retarded Green functions on the end planes, at the Fermi energy, are gL = |gL| exp(−i thL) and gR = |gR| exp(−i thR). The phases thL and thR lie between 0 and π. The dimensionless coupling x = t²|gL gR| measures the strength of the bond; it is called u in the first theorem. The theorems take as given the Landauer transmission of the joined chain, which follows from Dyson's equation:

T(x) = 4x sin thL sin thR / (1 − 2x cos(thL + thR) + x²).

The phases are held fixed as the coupling varies. The hypotheses hne and hne1 say that the denominator is nonzero at the couplings considered.
-/

open Real

namespace TransmissionThroughACutBondInversion

/-- At fixed phases thL and thR, the transmission at coupling 1/u equals the transmission at coupling u > 0, provided both denominators are nonzero. -/
theorem transmission_invariant_under_coupling_inversion (thL thR u : ℝ) (hthL : 0 < thL) (hthR : 0 < thR) (hu : 0 < u)
    (hne : 1 - 2 * (1 / u) * cos (thL + thR) + (1 / u) ^ 2 ≠ 0)
    (hne1 : 1 - 2 * u * cos (thL + thR) + u ^ 2 ≠ 0) :
    4 * (1 / u) * sin thL * sin thR / (1 - 2 * (1 / u) * cos (thL + thR) + (1 / u) ^ 2) = 4 * u * sin thL * sin thR / (1 - 2 * u * cos (thL + thR) + u ^ 2) := by
  field_simp
  ring

/-- At fixed phases, the derivative of the transmission with respect to the coupling x, taken at x = 0, is 4 sin thL sin thR. -/
theorem transmission_slope_at_zero_coupling (thL thR : ℝ) (hthL : 0 < thL) (hthR : 0 < thR)
    (hne : 1 - 2 * 0 * cos (thL + thR) + 0 ^ 2 ≠ 0) :
    deriv (fun x ↦ 4 * x * sin thL * sin thR / (1 - 2 * x * cos (thL + thR) + x ^ 2)) 0 = 4 * sin thL * sin thR := by
  have hder : HasDerivAt (fun x ↦ 4 * x * sin thL * sin thR / (1 - 2 * x * cos (thL + thR) + x ^ 2)) _ 0 :=
    ((((hasDerivAt_id' _).const_mul 4).mul_const (sin thL)).mul_const (sin thR)).fun_div (((((hasDerivAt_id' _).const_mul 2).mul_const (cos (thL + thR))).const_sub 1).fun_add ((hasDerivAt_id' _).fun_pow 2)) (by positivity)
  rw [hder.deriv]
  ring

end TransmissionThroughACutBondInversion
